import Mathlib

/-!
# Electron motion along the racetrack of a planar magnetron

The racetrack of a planar magnetron is taken as straight, with x across it, y along it and z the height above the cathode. The magnetic field has constant magnitude b, and its lines are circular arcs about an axis at depth d below the cathode: (B_x, B_y, B_z) = b(z + d, 0, −x)/ρ, where ρ = √(x² + (z + d)²) is the distance from that axis. Electrons (charge −e, mass m) start from rest, cross a sheath of zero thickness and then move without collisions or electric field, nonrelativistically. Their velocity components along x and z are vx and vz. In the plane x = 0 the field is uniform, and an electron describes a semicircle with Larmor radius r and angular frequency om = eb/m. At time t after leaving the sheath, its displacement along y is r(cos(om·t) − 1).
-/

open Real

namespace ElectronMotionAlongTheRacetrackOf

/-- For positive x, z, d and b, the component of v × B along the track, vz·B_x − vx·B_z, equals b(vx·∂ρ/∂x + vz·∂ρ/∂z), that is, b times the rate at which the electron's distance ρ from the axis changes. -/
theorem v_cross_b_along_track_eq_field_times_radial_velocity (x z d b vx vz : ℝ) (hx : 0 < x) (hz : 0 < z) (hd : 0 < d) (hb : 0 < b) :
    vz * b * (z + d) / √(x ^ 2 + (z + d) ^ 2) - vx * ((-b) * x / √(x ^ 2 + (z + d) ^ 2)) = b * (vx * deriv (fun x ↦ √(x ^ 2 + (z + d) ^ 2)) x + vz * deriv (fun z ↦ √(x ^ 2 + (z + d) ^ 2)) z) := by
  have hder1 : HasDerivAt (fun x ↦ √(x ^ 2 + (z + d) ^ 2)) _ x :=
    (((hasDerivAt_id' _).fun_pow 2).add_const ((z + d) ^ 2)).sqrt (by positivity)
  have hder2 : HasDerivAt (fun z ↦ √(x ^ 2 + (z + d) ^ 2)) _ z :=
    ((((hasDerivAt_id' _).add_const d).fun_pow 2).const_add (x ^ 2)).sqrt (by positivity)
  rw [hder1.deriv, hder2.deriv]
  ring

/-- For positive t, om and r, the displacement r(cos(om·t) − 1) along the track has the time derivative −om·r·sin(om·t). -/
theorem along_track_velocity_on_larmor_semicircle (t om r : ℝ) (ht : 0 < t) (hom : 0 < om) (hr : 0 < r) :
    deriv (fun t ↦ r * (cos (om * t) - 1)) t = (-om) * r * sin (om * t) := by
  have hder : HasDerivAt (fun t ↦ r * (cos (om * t) - 1)) _ t :=
    (((hasDerivAt_id' _).const_mul om).cos.sub_const 1).const_mul r
  rw [hder.deriv]
  ring

end ElectronMotionAlongTheRacetrackOf
